import Mathlib

/-!
# Excess interstitials in an irradiated germanium layer with an absorbing surface

Irradiation creates vacancy–interstitial pairs uniformly, at the rate g per volume, in a germanium layer of thickness w. The depth z is measured from the front surface, which absorbs interstitials; the back interface at z = w reflects them. Vacancies stay at their equilibrium concentration C_V*. Interstitials have constant diffusivity D_I and recombine at the net rate kap·u, where u is their concentration in excess of equilibrium and kap = k·C_V*, with k the recombination constant. There are no other sinks inside the layer. The interstitial diffusion length is l = √(D_I/kap), so kap·l² = D_I. The parameters w, l, g and kap are positive.

The steady balance D_I·u″ − kap·u + g = 0 with these boundaries leads to the profile

u(z) = (g/kap)·[1 − cosh((w − z)/l)/cosh(w/l)].

The theorems take this profile as given and evaluate it or its slope at the boundaries.
-/

open Real

namespace ExcessInterstitialsInAnIrradiatedGermanium

/-- The excess interstitial concentration u is zero at the absorbing front surface, z = 0. -/
theorem excess_interstitials_vanish_at_front_surface (w l g kap : ℝ) (hw : 0 < w) (hl : 0 < l) (hg : 0 < g) (hkap : 0 < kap) :
    g / kap * (1 - cosh ((w - 0) / l) / cosh (w / l)) = 0 := by
  field_simp
  ring

/-- The gradient du/dz of the excess interstitial concentration is zero at the reflecting back interface, z = w. -/
theorem excess_interstitial_gradient_vanishes_at_back_interface (w l g kap : ℝ) (hw : 0 < w) (hl : 0 < l) (hg : 0 < g) (hkap : 0 < kap) :
    deriv (fun z ↦ g / kap * (1 - cosh ((w - z) / l) / cosh (w / l))) w = 0 := by
  have hder : HasDerivAt (fun z ↦ g / kap * (1 - cosh ((w - z) / l) / cosh (w / l))) _ w :=
    (((((hasDerivAt_id' _).const_sub w).div_const l).cosh.div_const (cosh (w / l))).const_sub 1).const_mul (g / kap)
  rw [hder.deriv]
  norm_num

/-- The interstitial flux into the front surface, the diffusivity kap·l² times du/dz at z = 0, equals g·l·tanh(w/l). -/
theorem interstitial_flux_into_front_surface (w l g kap : ℝ) (hw : 0 < w) (hl : 0 < l) (hg : 0 < g) (hkap : 0 < kap) :
    kap * l ^ 2 * deriv (fun z ↦ g / kap * (1 - cosh ((w - z) / l) / cosh (w / l))) 0 = g * l * tanh (w / l) := by
  have hder : HasDerivAt (fun z ↦ g / kap * (1 - cosh ((w - z) / l) / cosh (w / l))) _ 0 :=
    (((((hasDerivAt_id' _).const_sub w).div_const l).cosh.div_const (cosh (w / l))).const_sub 1).const_mul (g / kap)
  rw [hder.deriv]
  simp only [Real.sinh_eq, Real.cosh_eq, Real.tanh_eq_sinh_div_cosh]
  field_simp
  ring

end ExcessInterstitialsInAnIrradiatedGermanium
